import Mathlib

/-!
# Saturation current and saturation voltage of a transistor with velocity saturation

An n-channel polysilicon transistor has channel length L, oxide capacitance per area C_ox and mobility μ. At channel voltage V, measured from the source, the channel charge per area is C_ox(V_ov − V), where V_ov is the gate overdrive. The carrier velocity is μE/(1 + E/E_c) for fields E up to E_c, and v_s = μE_c/2 above it. Integrating along the channel gives the current per width J = (μC_ox/L)·(V_ov·V_sat − V_sat²/2)/(1 + V_sat/(E_c·L)), where V_sat is the channel voltage at which the velocity saturates. Equating this with J = C_ox·v_s·(V_ov − V_sat) gives V_sat = V_ov·E_c·L/(V_ov + E_c·L).

In the theorems, g is the overdrive V_ov and p is the voltage E_c·L, both positive. Thus g·p/(g + p) is V_sat.
-/

open Real

namespace SaturationCurrentAndSaturationVoltageOf

/-- At V_sat = g·p/(g + p), the current per width in units of μC_ox/L, namely (g·V_sat − V_sat²/2)/(1 + V_sat/p), equals p·g²/(2(g + p)). -/
theorem channel_current_at_saturation_voltage (g p : ℝ) (hg : 0 < g) (hp : 0 < p) :
    (g * (g * p / (g + p)) - (g * p / (g + p)) ^ 2 / 2) / (1 + g * p / (g + p) / p) = p * g ^ 2 / (2 * (g + p)) := by
  field_simp
  ring

/-- The derivative of the saturation voltage g·p/(g + p) with respect to the gate overdrive g, at fixed p = E_c·L, is p²/(g + p)². -/
theorem deriv_saturation_voltage_wrt_overdrive (g p : ℝ) (hg : 0 < g) (hp : 0 < p) :
    deriv (fun g ↦ g * p / (g + p)) g = p ^ 2 / (g + p) ^ 2 := by
  have hder : HasDerivAt (fun g ↦ g * p / (g + p)) _ g :=
    ((hasDerivAt_id' _).mul_const p).fun_div ((hasDerivAt_id' _).add_const p) (by positivity)
  rw [hder.deriv]
  ring

end SaturationCurrentAndSaturationVoltageOf
